import Mathlib

/-!
# Water flux and salt rejection in reverse osmosis

Water and salt cross a reverse-osmosis membrane by independent diffusion in a steady, isothermal state. Relative to equilibrium with pure water at the feed pressure, the water concentrations inside the membrane are exp(−w·a) at the feed face and exp(−w·b) at the permeate face. Here w is the molar volume of water divided by gas constant times temperature, a the osmotic pressure at the feed-side surface, and b the applied pressure difference plus the permeate's osmotic pressure.

Jv is the water flux (volume per area and time), Av the water permeability, Bv the salt permeability and Pv the net driving pressure; the linear water law is Jv = Av·Pv. In a stagnant film on the feed side, prof is the salt concentration at distance y from the bulk edge, c1 the bulk and c2 the permeate concentration, d1 the salt diffusivity, and kv is d1 divided by the film thickness.
-/

open Real

namespace WaterFluxAndSaltRejectionIn

/-- The difference between the relative water concentrations at the two membrane faces has, at w = 0, the derivative b − a with respect to w. This is the applied pressure difference minus the osmotic pressure difference. -/
theorem deriv_water_concentration_difference_at_zero (a b : ℝ) (ha : 0 < a) (hb : 0 < b) :
    deriv (fun w ↦ exp ((-w) * a) - exp ((-w) * b)) 0 = b - a := by
  have hder : HasDerivAt (fun w ↦ exp ((-w) * a) - exp ((-w) * b)) _ 0 :=
    ((hasDerivAt_id' _).fun_neg.mul_const a).exp.fun_sub ((hasDerivAt_id' _).fun_neg.mul_const b).exp
  rw [hder.deriv]
  simp
  ring

/-- With the linear water law, the intrinsic salt rejection Av·Pv/(Av·Pv + Bv) has the derivative Av·Bv/(Av·Pv + Bv)² with respect to the net driving pressure. -/
theorem deriv_intrinsic_rejection_wrt_net_pressure (Bv Av Pv : ℝ) (hBv : 0 < Bv) (hAv : 0 < Av) (hPv : 0 < Pv) :
    deriv (fun Pv ↦ Av * Pv / (Av * Pv + Bv)) Pv = Av * Bv / (Av * Pv + Bv) ^ 2 := by
  have hder : HasDerivAt (fun Pv ↦ Av * Pv / (Av * Pv + Bv)) _ Pv :=
    ((hasDerivAt_id' _).const_mul Av).fun_div (((hasDerivAt_id' _).const_mul Av).add_const Bv) (by positivity)
  rw [hder.deriv]
  ring

/-- For the exponential concentration profile in the film, the convective salt flux toward the membrane minus the back-diffusion equals the salt flux leaving with the permeate. -/
theorem film_profile_satisfies_salt_balance (y Jv c1 c2 d1 prof : ℝ) (hy : 0 < y) (hJv : 0 < Jv) (hc1 : 0 < c1) (hc2 : 0 < c2)
    (hd1 : 0 < d1) (eprof : prof = c2 + (c1 - c2) * exp (Jv * y / d1)) :
    Jv * prof - d1 * deriv (fun y ↦ c2 + (c1 - c2) * exp (Jv * y / d1)) y = Jv * c2 := by
  subst eprof
  have hder : HasDerivAt (fun y ↦ c2 + (c1 - c2) * exp (Jv * y / d1)) _ y :=
    ((((hasDerivAt_id' _).const_mul Jv).div_const d1).exp.const_mul (c1 - c2)).const_add c2
  rw [hder.deriv]
  field_simp
  ring

/-- The salt concentration difference across the membrane, divided by the bulk feed concentration, is Jv/(Jv·exp(−Jv/kv) + Bv). Its derivative with respect to the water flux is (Bv + Jv²·exp(−Jv/kv)/kv)/(Jv·exp(−Jv/kv) + Bv)². -/
theorem deriv_scaled_salt_difference_wrt_water_flux (Jv Bv kv : ℝ) (hJv : 0 < Jv) (hBv : 0 < Bv) (hkv : 0 < kv) :
    deriv (fun Jv ↦ Jv / (Jv * exp ((-Jv) / kv) + Bv)) Jv = (Bv + Jv ^ 2 * exp ((-Jv) / kv) / kv) / (Jv * exp ((-Jv) / kv) + Bv) ^ 2 := by
  have hder : HasDerivAt (fun Jv ↦ Jv / (Jv * exp ((-Jv) / kv) + Bv)) _ Jv :=
    (hasDerivAt_id' _).fun_div (((hasDerivAt_id' _).fun_mul ((hasDerivAt_id' _).fun_neg.div_const kv).exp).add_const Bv) (by positivity)
  rw [hder.deriv]
  ring

end WaterFluxAndSaltRejectionIn
